import Mathlib

/-!
# Quartic potential of hydrogen in palladium: rotated modes and a three-point average

A hydrogen atom vibrates at an octahedral site of fcc Pd, with the Pd atoms at rest and the potential ending at fourth order. In mass-weighted displacements Qx, Qy, Qz along the cube axes, the potential energy is the sum of w0²Qi²/2 and g·Qi⁴/4 over the axes and of kap·Qi²Qj²/2 over the pairs of axes. Here w0 is the harmonic angular frequency, and g and kap are positive. The rotated coordinates are p = (Qx + Qy)/√2 and r = (Qx − Qy)/√2, while z = Qz; potr is the potential energy expressed through them.

For a single mode, x is its mass-weighted coordinate and s the standard deviation of x. A three-point rule draws x = 0 with probability 2/3 and x = √3·s and x = −√3·s with probability 1/6 each.
-/

open Real

namespace QuarticPotentialOfHydrogenInPalladium

/-- In the rotated coordinates, the quartic coefficient g of the modes p and r is replaced by (g + kap)/2, and the coupling kap between these two by (3g − kap)/2. The harmonic part, the quartic term of z and the couplings to z keep their form. -/
theorem potential_in_axes_rotated_by_eighth_turn (z p r w0 g kap potr : ℝ) (hw0 : 0 < w0) (hg : 0 < g) (hkap : 0 < kap)
    (epotr : potr = w0 ^ 2 * (((p + r) / √2) ^ 2 + ((p - r) / √2) ^ 2 + z ^ 2) / 2 + g * (((p + r) / √2) ^ 4 + ((p - r) / √2) ^ 4 + z ^ 4) / 4 + kap * (((p + r) / √2) ^ 2 * ((p - r) / √2) ^ 2 + ((p - r) / √2) ^ 2 * z ^ 2 + z ^ 2 * ((p + r) / √2) ^ 2) / 2) :
    potr = w0 ^ 2 * (p ^ 2 + r ^ 2 + z ^ 2) / 2 + (g + kap) / 2 * (p ^ 4 + r ^ 4) / 4 + g * z ^ 4 / 4 + (3 * g - kap) / 2 * p ^ 2 * r ^ 2 / 2 + kap * (p ^ 2 + r ^ 2) * z ^ 2 / 2 := by
  subst epotr
  grind

/-- For the potential g·x⁴/4, the three-point average of x times the potential's derivative with respect to x, divided by the variance s², is 3g·s². -/
theorem three_point_rule_own_quartic_term (g s : ℝ) (hg : 0 < g) (hs : 0 < s) :
    (√3 * s * deriv (fun x ↦ g * x ^ 4 / 4) (√3 * s) + (-√3) * s * deriv (fun x ↦ g * x ^ 4 / 4) ((-√3) * s)) / (6 * s ^ 2) = 3 * g * s ^ 2 := by
  have hder1 : HasDerivAt (fun x ↦ g * x ^ 4 / 4) _ (√3 * s) :=
    (((hasDerivAt_id' _).fun_pow 4).const_mul g).div_const 4
  have hder2 : HasDerivAt (fun x ↦ g * x ^ 4 / 4) _ ((-√3) * s) :=
    (((hasDerivAt_id' _).fun_pow 4).const_mul g).div_const 4
  rw [hder1.deriv, hder2.deriv]
  grind

end QuarticPotentialOfHydrogenInPalladium
